import Mathlib

/-!
# Energy per electron–hole pair under one- and two-photon absorption

A short light pulse creates electron–hole pairs in silicon by one-photon and two-photon absorption. At intensity J inside the material, the energy absorbed per volume and time is a·J + b·J², where a is the one-photon and b the two-photon absorption coefficient. The photon energy is hv. Each pair takes up hv if it is made by one-photon absorption and 2·hv if it is made by two-photon absorption, so pairs are created at the rate a·J/hv + b·J²/(2·hv) per volume.

The ratio of the coefficients is r = b/a, and A and B are two values of the intensity. The fraction of pairs made by two-photon absorption is r·J/(2 + r·J) at intensity J, and likewise at A and B.
-/

open Real

namespace EnergyPerElectronHolePairUnder

/-- The absorbed energy per pair, taken as the absorbed power per volume divided by the pair creation rate per volume, equals the photon energy times one plus the fraction of pairs made by two-photon absorption. -/
theorem absorbed_energy_per_pair (a b J hv : ℝ) (ha : 0 < a) (hb : 0 < b) (hJ : 0 < J) (hhv : 0 < hv) :
    (a * J + b * J ^ 2) / (a * J / hv + b * J ^ 2 / (2 * hv)) = hv * (1 + b * J / a / (2 + b * J / a)) := by
  field_simp
  ring

/-- The fraction of pairs made by two-photon absorption at intensity B minus that at intensity A has the derivative 2(B − A)(4 − r²AB)/((2 + rA)²(2 + rB)²) with respect to r, at fixed intensities. -/
theorem deriv_two_photon_fraction_difference (r A B : ℝ) (hr : 0 < r) (hA : 0 < A) (hB : 0 < B) :
    deriv (fun r ↦ r * B / (2 + r * B) - r * A / (2 + r * A)) r = 2 * (B - A) * (4 - r ^ 2 * A * B) / ((2 + r * A) ^ 2 * (2 + r * B) ^ 2) := by
  have hder : HasDerivAt (fun r ↦ r * B / (2 + r * B) - r * A / (2 + r * A)) _ r :=
    (((hasDerivAt_id' _).mul_const B).fun_div (((hasDerivAt_id' _).mul_const B).const_add 2) (by positivity)).fun_sub (((hasDerivAt_id' _).mul_const A).fun_div (((hasDerivAt_id' _).mul_const A).const_add 2) (by positivity))
  rw [hder.deriv]
  field_simp
  ring

end EnergyPerElectronHolePairUnder
